import Mathlib

/-!
# Reference plane and slope at the electrode edge of a clamped piezoelectric diaphragm

A circular silicon diaphragm of radius R, clamped at its rim, carries a bonded piezoelectric film over its whole area. A central disc electrode of radius a drives the film beneath it. Both layers are isotropic in the plane and share one Poisson ratio ν.

The film has thickness ta and plane-stress modulus qa; the silicon has thickness hb and plane-stress modulus qb. Each modulus is Y/(1 − ν²), with Y the layer's in-plane Young's modulus. The height zn of the reference plane for bending is measured from the free face of the film towards the silicon. It is taken as the mean of the two mid-plane heights, weighted by qa·ta and qb·hb.

The ratio x is a/R. Slopes dw/dr of the deflection w, positive towards the silicon, are in units of μ₀R/D, where μ₀ is the active moment per unit length under the electrode and D the bending stiffness.
-/

open Real

namespace ReferencePlaneAndSlopeAtThe

/-- The reference plane lies beyond the film's mid-plane by the silicon's share of the total stiffness qa·ta + qb·hb, times half the total thickness. -/
theorem reference_plane_distance_from_film_midplane (qa qb ta hb zn : ℝ) (hqa : 0 < qa) (hqb : 0 < qb) (hta : 0 < ta) (hhb : 0 < hb)
    (ezn : zn = (qa * ta ^ 2 / 2 + qb * hb * (ta + hb / 2)) / (qa * ta + qb * hb)) :
    zn - ta / 2 = qb * hb / (qa * ta + qb * hb) * (ta + hb) / 2 := by
  subst ezn
  field_simp
  ring

/-- At the electrode edge r = a, the slope formula for the region under the electrode and the formula for the region outside it give the same value. -/
theorem inner_and_outer_slope_agree_at_electrode_edge (x : ℝ) (hx : 0 < x) :
    (-x) * (1 - x ^ 2) / 2 = (-x ^ 2) * (1 / x - x) / 2 := by
  field_simp

end ReferencePlaneAndSlopeAtThe
